import Mathlib

/-!
# Composition and thickness of three Pt, Ru and Ni wedges on a triangle

Pt, Ru and Ni are deposited as three wedges on an equilateral triangle of side L and height HL = √3·L/2, with corners Ru (0, 0), Ni (L, 0) and Pt (L/2, HL). The suffixes P, R, N denote Pt, Ru, Ni. A point (x, y) has distances dP, dR, dN from the sides opposite the respective corners. Each element's areal density (atoms per substrate area) is n0·d/HL, with common peak n0, so its atomic fraction is d/HL; cR and cN are the Ru and Ni fractions. The film is pore-free, atoms stay where they land, and the atomic volumes vP, vR, vN are fixed, so the thickness is the sum of areal density times atomic volume. In a second arrangement, the wedges instead share the peak thickness t0, and their areal densities are eP, eR, eN, each of the form t0·d/(HL·v).
-/

open Real

namespace CompositionAndThicknessOfThreePt

/-- The distances of an interior point from the three sides add up to the height of the triangle. -/
theorem distances_to_sides_sum_to_height (x y L HL dN dP dR : ℝ) (hx : 0 < x) (hy : 0 < y) (hL : 0 < L) (eHL : HL = √3 * L / 2)
    (edN : dN = (√3 * x - y) / 2) (edP : dP = y) (edR : dR = (√3 * (L - x) - y) / 2) :
    dP + dR + dN = HL := by
  subst edR edP edN eHL
  ring

/-- The x coordinate of an interior point equals the side length times the sum of the Ni fraction dN/HL and half the Pt fraction dP/HL. -/
theorem x_coordinate_from_atomic_fractions (x y L HL dN dP : ℝ) (hx : 0 < x) (hy : 0 < y) (hL : 0 < L) (eHL : HL = √3 * L / 2)
    (edN : dN = (√3 * x - y) / 2) (edP : dP = y) :
    L * (dN / HL + dP / HL / 2) = x := by
  subst edP edN eHL
  field_simp
  ring

/-- For wedges with the common peak areal density n0, the thickness evaluated at the Ni corner (L, 0) is n0·vN. -/
theorem thickness_at_nickel_corner (L n0 vP vR vN : ℝ) (hL : 0 < L) (hn0 : 0 < n0) (hvP : 0 < vP) (hvR : 0 < vR)
    (hvN : 0 < vN) :
    n0 * (vP * 0 + vR * ((√3 * (L - L) - 0) / 2) + vN * ((√3 * L - 0) / 2)) / (√3 * L / 2) = n0 * vN := by
  field_simp
  ring

/-- The value n0·vP, which gives every atom the volume of a Pt atom, minus the model thickness at Pt fraction 1 − cR − cN equals n0·(cR·(vP − vR) + cN·(vP − vN)). -/
theorem thickness_excess_from_using_platinum_volume_for_all_atoms (n0 vP vR vN cR cN : ℝ) (hn0 : 0 < n0) (hvP : 0 < vP) (hvR : 0 < vR) (hvN : 0 < vN)
    (hcR : 0 < cR) (hcN : 0 < cN) :
    n0 * vP - n0 * ((1 - cR - cN) * vP + cR * vR + cN * vN) = n0 * (cR * (vP - vR) + cN * (vP - vN)) := by
  ring

/-- If the three wedges have the same peak thickness t0, the total thickness at any interior point is t0. -/
theorem equal_peak_thicknesses_give_uniform_thickness (x y L t0 vP vR vN HL dN eN dP eP dR eR : ℝ) (hx : 0 < x) (hy : 0 < y) (hL : 0 < L)
    (ht0 : 0 < t0) (hvP : 0 < vP) (hvR : 0 < vR) (hvN : 0 < vN) (eHL : HL = √3 * L / 2)
    (edN : dN = (√3 * x - y) / 2) (eeN : eN = t0 * dN / (HL * vN)) (edP : dP = y)
    (eeP : eP = t0 * dP / (HL * vP)) (edR : dR = (√3 * (L - x) - y) / 2)
    (eeR : eR = t0 * dR / (HL * vR)) :
    eP * vP + eR * vR + eN * vN = t0 := by
  subst eeR edR eeP edP eeN edN eHL
  field_simp
  ring

/-- If the three wedges have the same peak thickness, the Ni atomic fraction at the centre (L/2, HL/3), its areal density divided by the total, is (1/vN)/(1/vP + 1/vR + 1/vN). -/
theorem nickel_fraction_at_centre_for_equal_peak_thicknesses (L t0 vP vR vN HL : ℝ) (hL : 0 < L) (ht0 : 0 < t0) (hvP : 0 < vP) (hvR : 0 < vR)
    (hvN : 0 < vN)
    (hne : t0 * (HL / 3) / (√3 * L / 2 * vP) + t0 * ((√3 * (L - L / 2) - HL / 3) / 2) / (√3 * L / 2 * vR) + t0 * ((√3 * (L / 2) - HL / 3) / 2) / (√3 * L / 2 * vN) ≠ 0)
    (eHL : HL = √3 * L / 2) :
    t0 * ((√3 * (L / 2) - HL / 3) / 2) / (√3 * L / 2 * vN) / (t0 * (HL / 3) / (√3 * L / 2 * vP) + t0 * ((√3 * (L - L / 2) - HL / 3) / 2) / (√3 * L / 2 * vR) + t0 * ((√3 * (L / 2) - HL / 3) / 2) / (√3 * L / 2 * vN)) = 1 / vN / (1 / vP + 1 / vR + 1 / vN) := by
  subst eHL
  field_simp
  ring

end CompositionAndThicknessOfThreePt
